import Mathlib

/-!
# Collector current and base charge of a bipolar transistor at high injection

A bipolar transistor is in forward active operation, without Early effect, at fixed temperature. In the Gummel–Poon model its collector current is IC = IF0/qb and its base current is IB = IF0/βF, where βF is the low-injection current gain. The injection variable is IF0 = IS exp(V/VT), with the saturation current IS, the internal forward base–emitter voltage V and the thermal voltage VT. The normalised base charge qb is the positive root of qb² − qb = IF0/IKF, where IKF is the knee current.

In the theorems, w is IF0/IKF, qw is qb, and xw is IC/IKF as a function of w. Further, v is V/VT, sc is IS/IKF, and xv is IC/IKF as a function of v.
-/

open Real

namespace CollectorCurrentAndBaseChargeOf

/-- The normalised base charge qb = (1 + √(1 + 4 IF0/IKF))/2 satisfies the charge equation qb² − qb = IF0/IKF. -/
theorem base_charge_satisfies_quadratic (w qw : ℝ) (hw : 0 < w) (eqw : qw = (1 + √(1 + 4 * w)) / 2) :
    qw ^ 2 - qw = w := by
  subst eqw
  grind

/-- The normalised base charge is 1 + IC/IKF, where the collector current is IC = IF0/qb. -/
theorem base_charge_eq_one_add_collector_current (w qw : ℝ) (hw : 0 < w) (eqw : qw = (1 + √(1 + 4 * w)) / 2) :
    qw = 1 + w / qw := by
  subst eqw
  grind

/-- The collector current IC = IF0/qb equals (IKF/2) (√(1 + 4 IF0/IKF) − 1). -/
theorem collector_current_eq_sqrt_form (w qw xw : ℝ) (hw : 0 < w) (eqw : qw = (1 + √(1 + 4 * w)) / 2)
    (exw : xw = (√(1 + 4 * w) - 1) / 2) :
    w / qw = xw := by
  subst exw eqw
  grind

/-- The derivative of the collector current with respect to the injection variable IF0 is 1/(1 + 2 IC/IKF). With IB = IF0/βF, this is the differential current gain dIC/dIB divided by βF. -/
theorem deriv_collector_current_wrt_injection (w xw : ℝ) (hw : 0 < w) (hne : 1 + 2 * xw ≠ 0) (exw : xw = (√(1 + 4 * w) - 1) / 2) :
    deriv (fun w ↦ (√(1 + 4 * w) - 1) / 2) w = 1 / (1 + 2 * xw) := by
  subst exw
  have hder : HasDerivAt (fun w ↦ (√(1 + 4 * w) - 1) / 2) _ w :=
    (((((hasDerivAt_id' _).const_mul 4).const_add 1).sqrt (by positivity)).sub_const 1).div_const 2
  rw [hder.deriv]
  ring

/-- The transconductance dIC/dV, in units of IKF/VT, is x (1 + x)/(1 + 2x) with x = IC/IKF. -/
theorem transconductance_in_knee_units (v sc xv : ℝ) (hv : 0 < v) (hsc : 0 < sc) (hne : 1 + 2 * xv ≠ 0)
    (exv : xv = (√(1 + 4 * sc * exp v) - 1) / 2) :
    deriv (fun v ↦ (√(1 + 4 * sc * exp v) - 1) / 2) v = xv * (1 + xv) / (1 + 2 * xv) := by
  subst exv
  have hder : HasDerivAt (fun v ↦ (√(1 + 4 * sc * exp v) - 1) / 2) _ v :=
    (((((hasDerivAt_id' _).exp.const_mul (4 * sc)).const_add 1).sqrt (by positivity)).sub_const 1).div_const 2
  rw [hder.deriv]
  grind

end CollectorCurrentAndBaseChargeOf
